import Mathlib

/-!
# Two algebraic steps towards the zero-phonon linewidth for quadratic coupling

A two-level centre sits in a harmonic lattice in thermal equilibrium. Excitation displaces nothing and adds ½WQ² to the energy, Q being a mass-weighted collective coordinate. At frequency ω > 0, Q has the ground-state Green function G₀ = Re G₀ − iC₀ and the excited-state spectrum C₁ = C₀/|1 − WG₀|². Pure dephasing is governed by ln|1 − WD̃|, where D̃ = Re G₀ − i(2n+1)C₀ and n is the thermal phonon occupation. In the first theorem nn = n, Wp = W, Cp = C₀ and Gr = Re G₀.

The second theorem concerns a narrow pseudolocal mode with energy lifetime τ and frequency ω₀, which becomes ω₁ on excitation. Here gm = γ = 1/(2τ) is the amplitude decay rate, dd = d = ω₁ − ω₀ the frequency change, and y = ω − ω₀ − d/2 the offset from the midpoint of the two frequencies.
-/

open Real

namespace TwoAlgebraicStepsTowardsTheZero

/-- For positive n, W and C₀ and nonzero |1 − WG₀|², the squared modulus |1 − WD̃|² = (1 − W Re G₀)² + (2n+1)²W²C₀² factors as |1 − WG₀|²·[1 + 4n(n+1)W²C₀C₁], with C₁ written out as C₀/|1 − WG₀|². -/
theorem dephasing_modulus_sq_factorization (nn Wp Cp Gr : ℝ) (hnn : 0 < nn) (hWp : 0 < Wp) (hCp : 0 < Cp)
    (hne : (1 - Wp * Gr) ^ 2 + Wp ^ 2 * Cp ^ 2 ≠ 0) :
    (1 - Wp * Gr) ^ 2 + (2 * nn + 1) ^ 2 * Wp ^ 2 * Cp ^ 2 = ((1 - Wp * Gr) ^ 2 + Wp ^ 2 * Cp ^ 2) * (1 + 4 * nn * (nn + 1) * Wp ^ 2 * Cp * Cp / ((1 - Wp * Gr) ^ 2 + Wp ^ 2 * Cp ^ 2)) := by
  field_simp
  ring

/-- For positive y and γ, the product of the Lorentzian denominators (y + d/2)² + γ² and (y − d/2)² + γ² of the ground-state and excited-state resonances equals (y² + γ² − d²/4)² + γ²d². -/
theorem product_of_lorentzian_denominators (y gm dd : ℝ) (hy : 0 < y) (hgm : 0 < gm) :
    ((y + dd / 2) ^ 2 + gm ^ 2) * ((y - dd / 2) ^ 2 + gm ^ 2) = (y ^ 2 + gm ^ 2 - dd ^ 2 / 4) ^ 2 + gm ^ 2 * dd ^ 2 := by
  ring

end TwoAlgebraicStepsTowardsTheZero
